import Mathlib

/-!
# The Maxwell Garnett permittivity of a dielectric with spherical pores

A uniform, linear, isotropic dielectric of relative permittivity kk contains non-overlapping spherical pores of relative permittivity 1 and volume fraction q. Their arrangement is statistically uniform and isotropic, and the fields are electrostatic.

A pore has the dipole coefficient β = (1 − kk)/(1 + 2·kk), and the mean field inside it is (1 − β)·E_loc, where E_loc is the incident field at its centre. Averaging the displacement gives the effective permittivity kk·(1 + 3βq·⟨E_loc⟩/E), where E is the volume-averaged field and ⟨E_loc⟩ is the average over all pores.

The Maxwell Garnett assumption is that every neighbour of a pore carries the mean dipole and no higher multipole, whatever its position. It gives ⟨E_loc⟩ = E/(1 − βq). The theorems check two algebraic steps of this derivation, with β written out.
-/

open Real

namespace TheMaxwellGarnettPermittivityOfA

/-- For kk > 0, the permittivity contrast 1 − kk times the factor 1 − β for the mean field inside a pore equals 3·kk·β. -/
theorem permittivity_contrast_times_pore_field_factor (kk : ℝ) (hkk : 0 < kk) :
    (1 - kk) * (1 - (1 - kk) / (1 + 2 * kk)) = 3 * kk * (1 - kk) / (1 + 2 * kk) := by
  field_simp
  ring

/-- For positive kk and q and nonzero denominators, the Maxwell Garnett permittivity kk·(1 + 3qβ/(1 − qβ)) equals kk·(2·kk + 1 − 2q(kk − 1))/(2·kk + 1 + q(kk − 1)). -/
theorem maxwell_garnett_permittivity_closed_form (kk q : ℝ) (hkk : 0 < kk) (hq : 0 < q) (hne : 1 - q * (1 - kk) / (1 + 2 * kk) ≠ 0)
    (hne1 : 2 * kk + 1 + q * (kk - 1) ≠ 0) :
    kk * (1 + 3 * q * ((1 - kk) / (1 + 2 * kk)) / (1 - q * (1 - kk) / (1 + 2 * kk))) = kk * (2 * kk + 1 - 2 * q * (kk - 1)) / (2 * kk + 1 + q * (kk - 1)) := by
  grind

end TheMaxwellGarnettPermittivityOfA
